import Mathlib

/-!
# Apparent activation energy and reaction orders of silicon growth on a surface blocked by H and Cl

Silicon grows from SiH₂Cl₂ in H₂/HCl, without etching. Each surface site is free (*) or holds one H or Cl adatom. Adatoms are noninteracting, randomly distributed and in equilibrium through ½H₂+* ⇌ H* and HCl+* ⇌ Cl*+½H₂. These reactions release heats qH and qC per adatom and have equilibrium prefactors AH and AC. pH, pC, pS are the H₂, HCl, SiH₂Cl₂ partial pressures; b = 1/(k_B·T). XH and XC are the ratios of H- and Cl-covered to free sites, Ds = 1+XH+XC is the reciprocal free fraction, and tH, tC are the H and Cl coverages. Growth needs ns free sites; its rate is R = k0·exp(−b·Es)·pS/Ds^ns, with prefactor k0 and free-surface activation energy Es. Heats, prefactors and Es are constant. qb is the mean heat per site (free sites counting zero); Eapp = Es+ns·qb. The differentiated expression is ln R.
-/

open Real

namespace ApparentActivationEnergyAndReactionOrders

/-- At fixed partial pressures, the apparent activation energy −∂ln R/∂b equals Es + ns·qb, where qb = tH·qH + tC·qC is the mean adsorption heat per site. -/
theorem apparent_activation_energy_eq_free_surface_energy_add_ns_mul_mean_heat (b AH AC pH pC pS qH qC Es ns k0 XC XH Ds tC tH qb Eapp : ℝ) (hb : 0 < b) (hAH : 0 < AH)
    (hAC : 0 < AC) (hpH : 0 < pH) (hpC : 0 < pC) (hpS : 0 < pS) (hqH : 0 < qH) (hqC : 0 < qC)
    (hEs : 0 < Es) (hns : 0 < ns) (hk0 : 0 < k0) (eXC : XC = AC * exp (b * qC) * pC / √pH)
    (eXH : XH = AH * exp (b * qH) * √pH) (eDs : Ds = 1 + XH + XC) (etC : tC = XC / Ds)
    (etH : tH = XH / Ds) (eqb : qb = tH * qH + tC * qC) (eEapp : Eapp = Es + ns * qb) :
    -deriv (fun b ↦ log k0 - b * Es + log pS - ns * log (1 + AH * exp (b * qH) * √pH + AC * exp (b * qC) * pC / √pH)) b = Eapp := by
  subst eEapp eqb etH etC eDs eXH eXC
  have hder : HasDerivAt (fun b ↦ log k0 - b * Es + log pS - ns * log (1 + AH * exp (b * qH) * √pH + AC * exp (b * qC) * pC / √pH)) _ b :=
    ((((hasDerivAt_id' _).mul_const Es).const_sub (log k0)).add_const (log pS)).fun_sub ((((((((hasDerivAt_id' _).mul_const qH).exp.const_mul AH).mul_const (√pH)).const_add 1).fun_add (((((hasDerivAt_id' _).mul_const qC).exp.const_mul AC).mul_const pC).div_const (√pH))).log (by positivity)).const_mul ns)
  rw [hder.deriv]
  ring

/-- At fixed temperature and other partial pressures, the reaction order in HCl, pC·∂ln R/∂pC, equals −ns times the chlorine coverage tC. -/
theorem hcl_order_eq_neg_ns_mul_chlorine_coverage (b AH AC pH pC pS qH qC Es ns k0 XC XH Ds tC : ℝ) (hb : 0 < b) (hAH : 0 < AH)
    (hAC : 0 < AC) (hpH : 0 < pH) (hpC : 0 < pC) (hpS : 0 < pS) (hqH : 0 < qH) (hqC : 0 < qC)
    (hEs : 0 < Es) (hns : 0 < ns) (hk0 : 0 < k0) (eXC : XC = AC * exp (b * qC) * pC / √pH)
    (eXH : XH = AH * exp (b * qH) * √pH) (eDs : Ds = 1 + XH + XC) (etC : tC = XC / Ds) :
    pC * deriv (fun pC ↦ log k0 - b * Es + log pS - ns * log (1 + AH * exp (b * qH) * √pH + AC * exp (b * qC) * pC / √pH)) pC = (-ns) * tC := by
  subst etC eDs eXH eXC
  have hder : HasDerivAt (fun pC ↦ log k0 - b * Es + log pS - ns * log (1 + AH * exp (b * qH) * √pH + AC * exp (b * qC) * pC / √pH)) _ pC :=
    ((((((hasDerivAt_id' _).const_mul (AC * exp (b * qC))).div_const (√pH)).const_add (1 + AH * exp (b * qH) * √pH)).log (by positivity)).const_mul ns).const_sub (log k0 - b * Es + log pS)
  rw [hder.deriv]
  ring

/-- At fixed temperature and other partial pressures, the reaction order in H₂, pH·∂ln R/∂pH, equals ns/2 times the chlorine coverage minus the hydrogen coverage, ns·(tC − tH)/2. -/
theorem h2_order_eq_half_ns_mul_coverage_difference (b AH AC pH pC pS qH qC Es ns k0 XC XH Ds tC tH : ℝ) (hb : 0 < b) (hAH : 0 < AH)
    (hAC : 0 < AC) (hpH : 0 < pH) (hpC : 0 < pC) (hpS : 0 < pS) (hqH : 0 < qH) (hqC : 0 < qC)
    (hEs : 0 < Es) (hns : 0 < ns) (hk0 : 0 < k0) (eXC : XC = AC * exp (b * qC) * pC / √pH)
    (eXH : XH = AH * exp (b * qH) * √pH) (eDs : Ds = 1 + XH + XC) (etC : tC = XC / Ds)
    (etH : tH = XH / Ds) :
    pH * deriv (fun pH ↦ log k0 - b * Es + log pS - ns * log (1 + AH * exp (b * qH) * √pH + AC * exp (b * qC) * pC / √pH)) pH = ns * (tC - tH) / 2 := by
  subst etH etC eDs eXH eXC
  have hder : HasDerivAt (fun pH ↦ log k0 - b * Es + log pS - ns * log (1 + AH * exp (b * qH) * √pH + AC * exp (b * qC) * pC / √pH)) _ pH :=
    (((((((hasDerivAt_id' _).sqrt (by positivity)).const_mul (AH * exp (b * qH))).const_add 1).fun_add ((hasDerivAt_const _ (AC * exp (b * qC) * pC)).fun_div ((hasDerivAt_id' _).sqrt (by positivity)) (by positivity))).log (by positivity)).const_mul ns).const_sub (log k0 - b * Es + log pS)
  rw [hder.deriv]
  field_simp
  rw [Real.sq_sqrt (by positivity)]
  ring

/-- At fixed temperature and other partial pressures, the reaction order in SiH₂Cl₂, pS·∂ln R/∂pS, equals one. -/
theorem dichlorosilane_order_eq_one (b AH AC pH pC pS qH qC Es ns k0 : ℝ) (hb : 0 < b) (hAH : 0 < AH) (hAC : 0 < AC)
    (hpH : 0 < pH) (hpC : 0 < pC) (hpS : 0 < pS) (hqH : 0 < qH) (hqC : 0 < qC) (hEs : 0 < Es)
    (hns : 0 < ns) (hk0 : 0 < k0) :
    pS * deriv (fun pS ↦ log k0 - b * Es + log pS - ns * log (1 + AH * exp (b * qH) * √pH + AC * exp (b * qC) * pC / √pH)) pS = 1 := by
  have hder : HasDerivAt (fun pS ↦ log k0 - b * Es + log pS - ns * log (1 + AH * exp (b * qH) * √pH + AC * exp (b * qC) * pC / √pH)) _ pS :=
    (((hasDerivAt_id' _).log (by positivity)).const_add (log k0 - b * Es)).sub_const (ns * log (1 + AH * exp (b * qH) * √pH + AC * exp (b * qC) * pC / √pH))
  rw [hder.deriv]
  field_simp

end ApparentActivationEnergyAndReactionOrders
